import Mathlib

/-!
# Combining two coherent light modes and counting plane waves by angle

Two steps from the optics of light modes are treated here.

In the first, two mutually coherent input modes, locked in phase, each carry the power pw > 0. Amplitudes are scaled so that their squared magnitude is power, so each input has the amplitude √pw. Lossless linear optics give one output mode the amplitude (√pw + √pw) / √2.

In the second, a plane wave in air, with index taken as 1, meets a flat surface. Its wavenumber is kk = 2π/λ, where λ is the wavelength, and t > 0 is the angle between its direction and the surface normal. The component of its wavevector parallel to the surface has the magnitude kk · sin t. This magnitude times its derivative with respect to t is the area in the plane of parallel wavevectors per unit t and unit azimuth.
-/

open Real

namespace CombiningTwoCoherentLightModesAnd

/-- For two phase-locked input modes of power pw each, the output mode with amplitude (√pw + √pw) / √2 carries the power 2 · pw. -/
theorem output_power_of_two_equal_coherent_inputs (pw : ℝ) (hpw : 0 < pw) :
    ((√pw + √pw) / √2) ^ 2 = 2 * pw := by
  grind

/-- The parallel wavevector component kk · sin t, multiplied by its derivative with respect to the angle t, equals kk² · sin t · cos t. -/
theorem parallel_wavevector_mul_deriv_angle (kk t : ℝ) (hkk : 0 < kk) (ht : 0 < t) :
    kk * sin t * deriv (fun t ↦ kk * sin t) t = kk ^ 2 * sin t * cos t := by
  have hder : HasDerivAt (fun t ↦ kk * sin t) _ t :=
    (hasDerivAt_id' _).sin.const_mul kk
  rw [hder.deriv]
  ring

end CombiningTwoCoherentLightModesAnd
